import Mathlib

/-!
# Orbital-energy derivatives of the MP2 energy and the unrelaxed density

Consider second-order Møller–Plesset (MP2) theory with real canonical Hartree–Fock spin orbitals: three occupied, with energies e1, e2, e3, and two virtual, with energies e4, e5. For ij = 12, 13, 23, wij is the antisymmetrised integral ⟨45||ij⟩, and sij = wij/(ei + ej − e4 − e5) is the first-order amplitude of the double excitation ij → 45. The second-order energy is taken as

E⁽²⁾ = Σ wij²/(ei + ej − e4 − e5),

summed over these three pairs. In terms of the amplitudes, the unrelaxed correction D to the one-particle density has the diagonal elements D₁₁ = −(s12² + s13²) and D₄₄ = s12² + s13² + s23²; these expressions are taken as given. Each derivative holds the integrals and the other orbital energies fixed. The theorems assume positive orbital energies, positive integrals and nonzero denominators.
-/

open Real

namespace OrbitalEnergyDerivativesOfTheMp

/-- The derivative of E⁽²⁾ with respect to the occupied orbital energy e1 is −(s12² + s13²), minus the sum of the squared amplitudes of the excitations out of orbital 1. This is the expression for the unrelaxed density element D₁₁. -/
theorem mp2_energy_deriv_occupied_level_eq_neg_sum_sq_amplitudes (e1 e2 e3 e4 e5 w12 w13 w23 s12 s13 : ℝ) (he1 : 0 < e1) (he2 : 0 < e2) (he3 : 0 < e3)
    (he4 : 0 < e4) (he5 : 0 < e5) (hw12 : 0 < w12) (hw13 : 0 < w13) (hw23 : 0 < w23)
    (hne : e1 + e2 - e4 - e5 ≠ 0) (hne1 : e1 + e3 - e4 - e5 ≠ 0)
    (hne2 : e2 + e3 - e4 - e5 ≠ 0) (es12 : s12 = w12 / (e1 + e2 - e4 - e5))
    (es13 : s13 = w13 / (e1 + e3 - e4 - e5)) :
    deriv (fun e1 ↦ w12 * (w12 / (e1 + e2 - e4 - e5)) + w13 * (w13 / (e1 + e3 - e4 - e5)) + w23 * (w23 / (e2 + e3 - e4 - e5))) e1 = -(s12 ^ 2 + s13 ^ 2) := by
  subst es13 es12
  have hder : HasDerivAt (fun e1 ↦ w12 * (w12 / (e1 + e2 - e4 - e5)) + w13 * (w13 / (e1 + e3 - e4 - e5)) + w23 * (w23 / (e2 + e3 - e4 - e5))) _ e1 :=
    ((((hasDerivAt_const _ w12).fun_div ((((hasDerivAt_id' _).add_const e2).sub_const e4).sub_const e5) hne).const_mul w12).fun_add (((hasDerivAt_const _ w13).fun_div ((((hasDerivAt_id' _).add_const e3).sub_const e4).sub_const e5) hne1).const_mul w13)).add_const (w23 * (w23 / (e2 + e3 - e4 - e5)))
  rw [hder.deriv]
  field_simp
  ring

/-- The derivative of E⁽²⁾ with respect to the virtual orbital energy e4 is s12² + s13² + s23², the sum of the squared amplitudes of the excitations into orbital 4. This is the expression for the unrelaxed density element D₄₄. -/
theorem mp2_energy_deriv_virtual_level_eq_sum_sq_amplitudes (e1 e2 e3 e4 e5 w12 w13 w23 s12 s13 s23 : ℝ) (he1 : 0 < e1) (he2 : 0 < e2) (he3 : 0 < e3)
    (he4 : 0 < e4) (he5 : 0 < e5) (hw12 : 0 < w12) (hw13 : 0 < w13) (hw23 : 0 < w23)
    (hne : e1 + e2 - e4 - e5 ≠ 0) (hne1 : e1 + e3 - e4 - e5 ≠ 0)
    (hne2 : e2 + e3 - e4 - e5 ≠ 0) (es12 : s12 = w12 / (e1 + e2 - e4 - e5))
    (es13 : s13 = w13 / (e1 + e3 - e4 - e5)) (es23 : s23 = w23 / (e2 + e3 - e4 - e5)) :
    deriv (fun e4 ↦ w12 * (w12 / (e1 + e2 - e4 - e5)) + w13 * (w13 / (e1 + e3 - e4 - e5)) + w23 * (w23 / (e2 + e3 - e4 - e5))) e4 = s12 ^ 2 + s13 ^ 2 + s23 ^ 2 := by
  subst es23 es13 es12
  have hder : HasDerivAt (fun e4 ↦ w12 * (w12 / (e1 + e2 - e4 - e5)) + w13 * (w13 / (e1 + e3 - e4 - e5)) + w23 * (w23 / (e2 + e3 - e4 - e5))) _ e4 :=
    ((((hasDerivAt_const _ w12).fun_div (((hasDerivAt_id' _).const_sub (e1 + e2)).sub_const e5) hne).const_mul w12).fun_add (((hasDerivAt_const _ w13).fun_div (((hasDerivAt_id' _).const_sub (e1 + e3)).sub_const e5) hne1).const_mul w13)).fun_add (((hasDerivAt_const _ w23).fun_div (((hasDerivAt_id' _).const_sub (e2 + e3)).sub_const e5) hne2).const_mul w23)
  rw [hder.deriv]
  field_simp
  ring

end OrbitalEnergyDerivativesOfTheMp
